import Mathlib

/-!
# Imbalance and common-mode leakage in a balanced homodyne detector

A balanced homodyne detector divides a laser beam between two linear photodiodes with flat frequency response and subtracts their currents. The signal port is dark. The mean photocurrents are I₁ and I₂, and rr is their ratio r = I₂/I₁. The symbol ee is the normalized imbalance ε = (1 − r)/(1 + r). Arm 2 is delayed relative to arm 1 by the skew τ; for a laser power fluctuation at frequency f, th is the half phase difference θ = πfτ. The common-mode leakage H² is the squared ratio of the fluctuation's output amplitude to the sum of its amplitudes in the two diodes. The expression H² = ε² cos²θ + sin²θ is taken as given.
-/

open Real

namespace ImbalanceAndCommonModeLeakageIn

/-- For positive imbalance ε and positive half phase difference θ, the derivative of the leakage H² = ε² cos²θ + sin²θ with respect to ε at fixed θ is 2ε cos²θ. -/
theorem leakage_derivative_with_respect_to_imbalance (th ee : ℝ) (hth : 0 < th) (hee : 0 < ee) :
    deriv (fun ee ↦ ee ^ 2 * (cos th) ^ 2 + (sin th) ^ 2) ee = 2 * ee * (cos th) ^ 2 := by
  have hder : HasDerivAt (fun ee ↦ ee ^ 2 * (cos th) ^ 2 + (sin th) ^ 2) _ ee :=
    (((hasDerivAt_id' _).fun_pow 2).mul_const ((cos th) ^ 2)).add_const ((sin th) ^ 2)
  rw [hder.deriv]
  ring

/-- Replacing a positive photocurrent ratio r by 1/r turns the normalized imbalance ε = (1 − r)/(1 + r) into −ε. -/
theorem inverting_current_ratio_negates_imbalance (rr : ℝ) (hrr : 0 < rr) :
    (1 - 1 / rr) / (1 + 1 / rr) = (-(1 - rr)) / (1 + rr) := by
  field_simp
  ring

end ImbalanceAndCommonModeLeakageIn
